import Mathlib

/-!
# First-order ferroelectric transition in Landau–Devonshire theory

A uniform, stress-free ferroelectric oxide with fully screened polarisation charge changes between a cubic and a tetragonal phase. Its polarisation P lies along one cube axis, and the field along that axis is E = a·P − be·P³ + ga·P⁵. Here a = a₀(T − T₀) with a₀ > 0, and a₀, T₀, be > 0 and ga > 0 do not depend on the temperature T. The inverse susceptibility is 1/χ = ∂E/∂P at fixed T.

The squared polarisation is x = P², and th = be·x − ga·x² is the value of a at which a polar state with that x has zero field. At the temperature where the two phases coexist, acs is the value of a, xsy is the squared spontaneous polarisation, and Phic is the free energy per unit volume at polarisation P minus that of the cubic state.
-/

open Real

namespace FirstOrderFerroelectricTransitionInLandau

/-- With acs = 3be²/(16ga) and xsy = 3be/(4ga), the free energy difference Phic equals (ga/6)·P²·(P² − xsy)². -/
theorem free_energy_at_coexistence_factorises (P be ga acs Phic xsy : ℝ) (hP : 0 < P) (hbe : 0 < be) (hga : 0 < ga)
    (eacs : acs = 3 * be ^ 2 / (16 * ga))
    (ePhic : Phic = acs * P ^ 2 / 2 - be * P ^ 4 / 4 + ga * P ^ 6 / 6)
    (exsy : xsy = 3 * be / (4 * ga)) :
    Phic = ga / 6 * P ^ 2 * (P ^ 2 - xsy) ^ 2 := by
  subst exsy ePhic eacs
  field_simp
  ring

/-- For a polar state at zero field, the inverse susceptibility th − 3be·x + 5ga·x² equals 2x(2ga·x − be). -/
theorem inverse_susceptibility_on_polar_zero_field_curve (x be ga th : ℝ) (hx : 0 < x) (hbe : 0 < be) (hga : 0 < ga)
    (eth : th = be * x - ga * x ^ 2) :
    th - 3 * be * x + 5 * ga * x ^ 2 = 2 * x * (2 * ga * x - be) := by
  subst eth
  ring

/-- At the squared polarisation be/(2ga), where the inverse susceptibility of the polar state vanishes, the zero-field value of a is be²/(4ga). -/
theorem zero_field_curve_value_at_polar_stability_limit (be ga : ℝ) (hbe : 0 < be) (hga : 0 < ga) :
    be * (be / (2 * ga)) - ga * (be / (2 * ga)) ^ 2 = be ^ 2 / (4 * ga) := by
  field_simp
  ring

/-- At x = xsy, the derivative of the polar inverse susceptibility with respect to x, divided by the derivative of be·x − ga·x² with respect to x, is −8, provided the latter derivative is not zero. This quotient is the slope of the tetragonal 1/χ with respect to a along the zero-field curve. -/
theorem tetragonal_inverse_susceptibility_slope_at_coexistence (be ga xsy : ℝ) (hbe : 0 < be) (hga : 0 < ga)
    (hne : deriv (fun x ↦ be * x - ga * x ^ 2) xsy ≠ 0) (exsy : xsy = 3 * be / (4 * ga)) :
    deriv (fun x ↦ 2 * x * (2 * ga * x - be)) xsy / deriv (fun x ↦ be * x - ga * x ^ 2) xsy = -8 := by
  subst exsy
  have hder1 : HasDerivAt (fun x ↦ 2 * x * (2 * ga * x - be)) _ (3 * be / (4 * ga)) :=
    ((hasDerivAt_id' _).const_mul 2).fun_mul (((hasDerivAt_id' _).const_mul (2 * ga)).sub_const be)
  have hder2 : HasDerivAt (fun x ↦ be * x - ga * x ^ 2) _ (3 * be / (4 * ga)) :=
    ((hasDerivAt_id' _).const_mul be).fun_sub (((hasDerivAt_id' _).fun_pow 2).const_mul ga)
  rw [hder1.deriv, hder2.deriv]
  grind

end FirstOrderFerroelectricTransitionInLandau
